import Mathlib

/-!
# Shell energies and two-point basis-set extrapolation in a model of H₂

In a model of H₂, the basis with cardinal number X contains the shells n ≤ X. Shell n has n² orbital labels. For n ≥ 3, each label is assumed to lower the correlation energy by A(n−1/2)⁻⁶, with constant A > 0, additively and independently of X. The basis-set error is then A·T(X), where T(X) sums n²/(n−1/2)⁶ over n > X. The symbol x stands for n−1/2.

Two-point extrapolation fits a constant plus a multiple of y⁻³ to the energies of bases X−1 and X, where y = X−d and d is a fixed shift. Its residual, the extrapolated energy minus the basis-set limit, is A[y³T(X)−(y−1)³T(X−1)]/[y³−(y−1)³]. For large y, y³T(X) = 1/3 + Ea/y + B/y² + …, with dimensionless coefficients Ea = 1/4−d and B = 2d²−d−7/60.
-/

open Real

namespace ShellEnergiesAndTwoPointBasis

/-- For x = n − 1/2 > 0, the expression (x + 1/2)²/x⁶ for the energy lowering by shell n, in units of A, equals 1/x⁴ + 1/x⁵ + 1/(4x⁶). -/
theorem shell_lowering_as_three_inverse_powers (x : ℝ) (hx : 0 < x) :
    (x + 1 / 2) ^ 2 / x ^ 6 = 1 / x ^ 4 + 1 / x ^ 5 + 1 / (4 * x ^ 6) := by
  field_simp
  ring

/-- For positive Ea and B and for y > 0 with y ≠ 1, the terms Ea/y + B/y² minus the same terms at y − 1, as they enter the numerator of the extrapolation residual, equal −Ea/(y(y − 1)) − B(2y − 1)/(y²(y − 1)²). -/
theorem residual_numerator_terms_for_positive_coefficients (Ea B y : ℝ) (hEa : 0 < Ea) (hB : 0 < B) (hy : 0 < y) (hne : y - 1 ≠ 0)
    (hne1 : (y - 1) ^ 2 ≠ 0) (hne2 : y * (y - 1) ≠ 0) (hne3 : y ^ 2 * (y - 1) ^ 2 ≠ 0) :
    Ea / y + B / y ^ 2 - (Ea / (y - 1) + B / (y - 1) ^ 2) = (-Ea) / (y * (y - 1)) - B * (2 * y - 1) / (y ^ 2 * (y - 1) ^ 2) := by
  field_simp
  ring

/-- For a positive shifted cardinal number y, the denominator y³ − (y − 1)³ of the extrapolation residual equals 3y² − 3y + 1. -/
theorem residual_denominator_is_quadratic (y : ℝ) (hy : 0 < y) :
    y ^ 3 - (y - 1) ^ 3 = 3 * y ^ 2 - 3 * y + 1 := by
  ring

end ShellEnergiesAndTwoPointBasis
